import Mathlib

/-!
# Dopant division between grains and grain boundaries

Dopant atoms in a polycrystalline film sit either on grain sites or on boundary sites, one atom per site. The grains are dilute and uniformly doped, all boundary sites are alike, and dopants interact only by competing for sites.

Per volume of film, n is the total dopant concentration, g the part inside the grains, L the density of grain lattice sites and s that of boundary sites. The factor kk is exp(E/kT), where E is the energy released when a dopant in a grain changes places with a host atom on a boundary site.

For the course in time t, a and −b are the positive and negative roots of the quadratic kk·g² + (L + kk·s − kk·n)·g − n·L, and q is w·kk/L, with w the escape rate of one trapped dopant. A is the value of (g − a)/(g + b) at t = 0, and traj is the grain concentration at time t.
-/

open Real

namespace DopantDivisionBetweenGrainsAndGrain

/-- With the boundary concentration given by the dilute division law, the grain and boundary parts minus the total dopant concentration, multiplied by L + kk·g, equal the quadratic in the grain concentration g. -/
theorem conservation_residual_eq_division_quadratic (s n L g kk : ℝ) (hs : 0 < s) (hn : 0 < n) (hL : 0 < L) (hg : 0 < g) (hkk : 0 < kk) :
    (g + s * kk * g / (L + kk * g) - n) * (L + kk * g) = kk * g ^ 2 + (L + kk * s - kk * n) * g - n * L := by
  field_simp
  ring

/-- The net rate of dopant jumps from the boundaries into the grains, divided by the escape rate w, equals minus the quadratic in g divided by the lattice site density L. -/
theorem net_jump_rate_eq_neg_quadratic_div_site_density (s n L g kk : ℝ) (hs : 0 < s) (hn : 0 < n) (hL : 0 < L) (hg : 0 < g) (hkk : 0 < kk) :
    n - g - kk * g / L * (s - n + g) = (-(kk * g ^ 2 + (L + kk * s - kk * n) * g - n * L)) / L := by
  field_simp
  ring

/-- The explicit formula for the grain concentration as a function of time has the time derivative −q·(traj − a)·(traj + b), provided its denominator is not zero at time t. -/
theorem grain_concentration_satisfies_rate_equation (q a b t A traj : ℝ) (hq : 0 < q) (ha : 0 < a) (hb : 0 < b) (ht : 0 < t) (hA : 0 < A)
    (hne : 1 - A * exp ((-q) * (a + b) * t) ≠ 0)
    (etraj : traj = (a + b * A * exp ((-q) * (a + b) * t)) / (1 - A * exp ((-q) * (a + b) * t))) :
    deriv (fun t ↦ (a + b * A * exp ((-q) * (a + b) * t)) / (1 - A * exp ((-q) * (a + b) * t))) t = (-q) * (traj - a) * (traj + b) := by
  subst etraj
  have hder : HasDerivAt (fun t ↦ (a + b * A * exp ((-q) * (a + b) * t)) / (1 - A * exp ((-q) * (a + b) * t))) _ t :=
    ((((hasDerivAt_id' _).const_mul ((-q) * (a + b))).exp.const_mul (b * A)).const_add a).fun_div ((((hasDerivAt_id' _).const_mul ((-q) * (a + b))).exp.const_mul A).const_sub 1) hne
  rw [hder.deriv]
  grind

/-- Under the dilute division law, the reciprocal of the boundary dopant concentration is a straight line in 1/g, with intercept 1/s and slope L/(kk·s). -/
theorem inverse_boundary_concentration_linear_in_inverse_grain_concentration (s L g kk : ℝ) (hs : 0 < s) (hL : 0 < L) (hg : 0 < g) (hkk : 0 < kk) :
    1 / (s * kk * g / (L + kk * g)) = 1 / s + L / (kk * s * g) := by
  field_simp
  ring

end DopantDivisionBetweenGrainsAndGrain
